import Mathlib

/-!
# Strain at the wall of a sheared elastic layer with an internal length

A homogeneous, linearly elastic layer of thickness h fills −h/2 < y < h/2 between two rigid pads and is sheared quasi-statically, without body forces. Its stored energy per volume is (G/2)(γ² + l² (dγ/dy)²), where γ(y) is the engineering shear strain, G the shear modulus and l an internal length of the material. The strain is required to vanish at both walls. The force per area on a pad is tau. In equilibrium these premises lead to the strain profile γ(y) = (tau/G)(1 − cosh(y/l)/cosh(h/(2l))), which the theorems take as given. The quantity m = G l² dγ/dy is the derivative of the energy per volume with respect to the strain gradient dγ/dy.
-/

open Real

namespace StrainAtTheWallOfA

/-- The strain profile γ(y) is zero at the upper wall, y = h/2. -/
theorem strain_profile_zero_at_upper_wall (l h G tau : ℝ) (hl : 0 < l) (hh : 0 < h) (hG : 0 < G) (htau : 0 < tau) :
    tau / G * (1 - cosh (h / 2 / l) / cosh (h / (2 * l))) = 0 := by
  field_simp
  ring

/-- For the strain profile γ(y), the quantity m = G l² dγ/dy at the upper wall, y = h/2, equals −tau l tanh(h/(2l)). -/
theorem strain_gradient_conjugate_at_upper_wall (l h G tau : ℝ) (hl : 0 < l) (hh : 0 < h) (hG : 0 < G) (htau : 0 < tau) :
    G * l ^ 2 * deriv (fun y ↦ tau / G * (1 - cosh (y / l) / cosh (h / (2 * l)))) (h / 2) = (-tau) * l * tanh (h / (2 * l)) := by
  have hder : HasDerivAt (fun y ↦ tau / G * (1 - cosh (y / l) / cosh (h / (2 * l)))) _ (h / 2) :=
    ((((hasDerivAt_id' _).div_const l).cosh.div_const (cosh (h / (2 * l)))).const_sub 1).const_mul (tau / G)
  rw [hder.deriv]
  rw [Real.tanh_eq_sinh_div_cosh]
  field_simp

end StrainAtTheWallOfA
